import Mathlib

/-!
# Reuss X-ray elastic constants of cubic crystals: dependence on anisotropy and reflection

A film consists of randomly oriented, linearly elastic cubic grains, all carrying the same stress (Reuss premise). Aa = C₄₄/C′ is the anisotropy ratio, with C′ = (C₁₁ − C₁₂)/2. A reflection hkl enters through x = 3(h²k² + k²l² + l²h²)/(h² + k² + l²)², which is 0 for 200, 1 for 111 and 3/5 averaged over all directions. The X-ray elastic constant ½S₂, the coefficient of the normal stress along the scattering vector in the measured strain, is taken as given: ½S₂ = f/(2C′), with f = 1 − x + x/Aa. For 0 < x < 1, the contributions 1 − x and x/Aa are equal at the crossover anisotropy x/(1 − x). Inferring a biaxial stress from the slope of strain against sin²ψ (ψ: tilt) using the direction-averaged ½S₂ multiplies the true stress by f/⟨f⟩. This factor is Qa for 200 and Qb for 111.
-/

open Real

namespace ReussXRayElasticConstantsOf

/-- For a reflection with x > 0, the derivative of f = 1 − x + x/Aa with respect to the anisotropy ratio Aa equals −x at isotropy, Aa = 1. -/
theorem scaled_constant_deriv_at_isotropy (x : ℝ) (hx : 0 < x) :
    deriv (fun Aa ↦ 1 - x + x / Aa) 1 = -x := by
  have hder : HasDerivAt (fun Aa ↦ 1 - x + x / Aa) _ 1 :=
    ((hasDerivAt_const _ x).fun_div (hasDerivAt_id' _) (by positivity)).const_add (1 - x)
  rw [hder.deriv]
  ring

/-- For a direction with x = Aa/(1 + Aa), the crossover anisotropy x/(1 − x) equals the crystal's anisotropy ratio Aa. -/
theorem crossover_anisotropy_at_crossover_direction (Aa : ℝ) (hAa : 0 < Aa) (hne : 1 - Aa / (1 + Aa) ≠ 0) :
    Aa / (1 + Aa) / (1 - Aa / (1 + Aa)) = Aa := by
  field_simp
  ring

/-- For the 111 reflection, the ratio Qb of inferred to true stress, given as f at x = 1 divided by f at x = 3/5, equals 5/(2·Aa + 3). -/
theorem inferred_stress_factor_111 (Aa Qb : ℝ) (hAa : 0 < Aa) (hne : 1 - 3 / 5 + 3 / 5 / Aa ≠ 0)
    (eQb : Qb = (1 - 1 + 1 / Aa) / (1 - 3 / 5 + 3 / 5 / Aa)) :
    Qb = 5 / (2 * Aa + 3) := by
  subst eQb
  field_simp
  ring

/-- For the 200 reflection, the ratio Qa of inferred to true stress, given as f at x = 0 divided by f at x = 3/5, equals 5·Aa/(2·Aa + 3). -/
theorem inferred_stress_factor_200 (Aa Qa : ℝ) (hAa : 0 < Aa) (hne : 1 - 3 / 5 + 3 / 5 / Aa ≠ 0)
    (eQa : Qa = (1 - 0 + 0 / Aa) / (1 - 3 / 5 + 3 / 5 / Aa)) :
    Qa = 5 * Aa / (2 * Aa + 3) := by
  subst eQa
  field_simp
  ring

end ReussXRayElasticConstantsOf
